import Mathlib

/-!
# Leakage decay of a boosted NAND channel

The boosted channel of an inhibited NAND string and the n-type region beside its source select gate form one floating node. Its potential V is measured from the p-type body. After the word-line ramp all electrode potentials are constant, and the node loses charge only through the edge leakage current, which is exponential in V over the range considered.

cp is the constant total capacitance of the node to all electrodes, al the voltage over which the leakage grows by a factor e, tt the time since the end of the ramp, and v0 the potential at that moment. In the decay formula v0 − al·log(1 + i0·exp(v0/al)·tt/(cp·al)), i0 is the prefactor of the leakage current i0·exp(V/al). In the ceiling vl + al·log(cp·al/(i0·tt)), an upper bound on V at time tt, i0 is instead the leakage current at the reference potential vl.
-/

open Real

namespace LeakageDecayOfABoostedNand

/-- At time zero, the decay formula for the node potential gives the initial potential v0. -/
theorem decay_formula_at_time_zero (v0 al cp i0 : ℝ) (hv0 : 0 < v0) (hal : 0 < al) (hcp : 0 < cp) (hi0 : 0 < i0) :
    v0 - al * log (1 + i0 * exp (v0 / al) * 0 / (cp * al)) = v0 := by
  norm_num

/-- The derivative of the decay formula with respect to the initial potential, at fixed time, is 1/(1 + x). Here x is the initial leakage current times the elapsed time, divided by cp·al. -/
theorem deriv_potential_wrt_initial_potential (tt v0 al cp i0 : ℝ) (htt : 0 < tt) (hv0 : 0 < v0) (hal : 0 < al) (hcp : 0 < cp)
    (hi0 : 0 < i0) :
    deriv (fun v0 ↦ v0 - al * log (1 + i0 * exp (v0 / al) * tt / (cp * al))) v0 = 1 / (1 + i0 * exp (v0 / al) * tt / (cp * al)) := by
  have hder : HasDerivAt (fun v0 ↦ v0 - al * log (1 + i0 * exp (v0 / al) * tt / (cp * al))) _ v0 :=
    (hasDerivAt_id' _).fun_sub ((((((((hasDerivAt_id' _).div_const al).exp.const_mul i0).mul_const tt).div_const (cp * al)).const_add 1).log (by positivity)).const_mul al)
  rw [hder.deriv]
  field_simp
  ring

/-- The derivative of the ceiling with respect to al, at fixed time, capacitance, reference potential and leakage current at that potential, is log(cp·al/(i0·tt)) + 1. -/
theorem deriv_ceiling_wrt_leakage_voltage_scale (tt al cp i0 vl : ℝ) (htt : 0 < tt) (hal : 0 < al) (hcp : 0 < cp) (hi0 : 0 < i0)
    (hvl : 0 < vl) :
    deriv (fun al ↦ vl + al * log (cp * al / (i0 * tt))) al = log (cp * al / (i0 * tt)) + 1 := by
  have hder : HasDerivAt (fun al ↦ vl + al * log (cp * al / (i0 * tt))) _ al :=
    ((hasDerivAt_id' _).fun_mul ((((hasDerivAt_id' _).const_mul cp).div_const (i0 * tt)).log (by positivity))).const_add vl
  rw [hder.deriv]
  field_simp

end LeakageDecayOfABoostedNand
